import Mathlib

/-!
# Scaling the Electric Field of a Gas Discharge

A gas discharge burns between plane parallel electrodes under an alternating voltage. In a similar discharge, the gap is k times as wide, while the gas pressure and the driving frequency are divided by k. The similarity scaling takes a field E(x, t) to E′(x, t) = E(x/k, t/k)/k. The theorems apply this rule to one sample field, E(x, t) = (1 + x) · cos t, written in dimensionless form. Here x is the position across the gap and t the time, both in the scaled discharge, and k is the scaling factor. All three are positive.
-/

open Real

namespace ScalingTheElectricFieldOfA

/-- The derivative of the scaled sample field with respect to position, at x and t, is 1/k² times that of the original field at x/k and t/k. -/
theorem scaled_sample_field_position_derivative (x t k : ℝ) (hx : 0 < x) (ht : 0 < t) (hk : 0 < k) :
    deriv (fun x ↦ (1 + x / k) * cos (t / k) / k) x = deriv (fun x ↦ (1 + x) * cos (t / k)) (x / k) / k ^ 2 := by
  have hder1 : HasDerivAt (fun x ↦ (1 + x / k) * cos (t / k) / k) _ x :=
    ((((hasDerivAt_id' _).div_const k).const_add 1).mul_const (cos (t / k))).div_const k
  have hder2 : HasDerivAt (fun x ↦ (1 + x) * cos (t / k)) _ (x / k) :=
    ((hasDerivAt_id' _).const_add 1).mul_const (cos (t / k))
  rw [hder1.deriv, hder2.deriv]
  ring

/-- The derivative of the scaled sample field with respect to time, at x and t, is 1/k² times that of the original field at x/k and t/k. -/
theorem scaled_sample_field_time_derivative (x t k : ℝ) (hx : 0 < x) (ht : 0 < t) (hk : 0 < k) :
    deriv (fun t ↦ (1 + x / k) * cos (t / k) / k) t = deriv (fun t ↦ (1 + x / k) * cos t) (t / k) / k ^ 2 := by
  have hder1 : HasDerivAt (fun t ↦ (1 + x / k) * cos (t / k) / k) _ t :=
    (((hasDerivAt_id' _).div_const k).cos.const_mul (1 + x / k)).div_const k
  have hder2 : HasDerivAt (fun t ↦ (1 + x / k) * cos t) _ (t / k) :=
    (hasDerivAt_id' _).cos.const_mul (1 + x / k)
  rw [hder1.deriv, hder2.deriv]
  ring

end ScalingTheElectricFieldOfA
